import Mathlib

/-!
# Change of action of a classical oscillator struck by a force pulse

A classical harmonic oscillator (a Pt surface atom) is struck by an O atom. The repulsion is kept to first order in the oscillator's displacement, and the O atom follows the path it would have at zero displacement, so the force is a prescribed pulse. With action N in units of ħ and angle q (free rotation removed), the collision shifts the complex amplitude √N exp(iq) by a real constant √x.

In the theorems, N1 and N2 are the incoming and outgoing actions, q is the incoming angle, and x is the squared length of the shift, so that N2 = N1 + x + 2√(N1·x) cos q. The abbreviations are ss = √(N1·x) sin q, cc = √(N1·x) cos q and Dd = 4·N1·x − (N2 − N1 − x)². For uniformly distributed q, the probability density of N2 is 1/(π√Dd) where Dd > 0.
-/

open Real

namespace ChangeOfActionOfAClassical

/-- For positive N1, x and q, the derivative of the outgoing action with respect to the incoming angle q, at fixed N1 and x, is −2·ss. -/
theorem outgoing_action_deriv_incoming_angle (N1 x q ss : ℝ) (hN1 : 0 < N1) (hx : 0 < x) (hq : 0 < q) (ess : ss = √(N1 * x) * sin q) :
    deriv (fun q ↦ N1 + x + 2 * (√(N1 * x) * cos q)) q = (-2) * ss := by
  subst ess
  have hder : HasDerivAt (fun q ↦ N1 + x + 2 * (√(N1 * x) * cos q)) _ q :=
    (((hasDerivAt_id' _).cos.const_mul (√(N1 * x))).const_mul 2).const_add (N1 + x)
  rw [hder.deriv]
  ring

/-- For positive N1, x and q, the derivative of the outgoing action with respect to the incoming action N1, at fixed q and x, is (N1 + cc)/N1. -/
theorem outgoing_action_deriv_incoming_action (N1 x q cc : ℝ) (hN1 : 0 < N1) (hx : 0 < x) (hq : 0 < q) (ecc : cc = √(N1 * x) * cos q) :
    deriv (fun N1 ↦ N1 + x + 2 * (√(N1 * x) * cos q)) N1 = (N1 + cc) / N1 := by
  subst ecc
  have hder : HasDerivAt (fun N1 ↦ N1 + x + 2 * (√(N1 * x) * cos q)) _ N1 :=
    ((hasDerivAt_id' _).add_const x).fun_add (((((hasDerivAt_id' _).mul_const x).sqrt (by positivity)).mul_const (cos q)).const_mul 2)
  rw [hder.deriv]
  grind

/-- The quantity Dd under the square root in the probability density equals 2(N1·N2 + N1·x + N2·x) − N1² − N2² − x², an expression symmetric in the incoming and outgoing actions. -/
theorem density_radicand_symmetric_form (N1 N2 x Dd : ℝ) (hN1 : 0 < N1) (hN2 : 0 < N2) (hx : 0 < x)
    (eDd : Dd = 4 * N1 * x - (N2 - N1 - x) ^ 2) :
    Dd = 2 * (N1 * N2 + N1 * x + N2 * x) - N1 ^ 2 - N2 ^ 2 - x ^ 2 := by
  subst eDd
  ring

/-- For positive N1, N2 and x, the quantity Dd factors as (N2 − N₋)(N₊ − N2), where N₋ = (√N1 − √x)² and N₊ = (√N1 + √x)². -/
theorem density_radicand_factorization (N1 N2 x Dd : ℝ) (hN1 : 0 < N1) (hN2 : 0 < N2) (hx : 0 < x)
    (eDd : Dd = 4 * N1 * x - (N2 - N1 - x) ^ 2) :
    Dd = (N2 - (√N1 - √x) ^ 2) * ((√N1 + √x) ^ 2 - N2) := by
  subst eDd
  grind

end ChangeOfActionOfAClassical
